import Mathlib

/-!
# Order parameter polynomials for ordering in an adsorbed layer

Adsorbed atoms on a two-dimensional net of sites can order into a superstructure. Three polynomials from the Landau and mean-field description of this ordering are treated.

In the Landau free energy along one direction of the order parameter, ph is the amplitude, and the coefficients of ph², ph³ and ph⁴ are rr, −ww and uu.

In the four-state Potts model, p1, p2, p3 are the components of the order parameter φ, and the states α belong to the vectors e_α = (1,1,1), (1,−1,−1), (−1,1,−1), (−1,−1,1). The probability of state α is (1 + e_α·φ)/4.

For a half-covered centred rectangular net, p1 and p2 are instead the amplitudes of two occupation waves. The site n₁a₁ + n₂a₂, with integers n₁, n₂ and primitive vectors a₁, a₂, has occupation (1 + s)/2, where s = p1(−1)^n₁ + p2(−1)^n₂.
-/

open Real

namespace OrderParameterPolynomialsForOrderingIn

/-- For positive rr, ww, uu and ph, the Landau free energy rr·ph² − ww·ph³ + uu·ph⁴ equals ph² times the sum of uu·(ph − ww/(2uu))² and rr − ww²/(4uu). -/
theorem landau_free_energy_complete_square (rr ww uu ph : ℝ) (hrr : 0 < rr) (hww : 0 < ww) (huu : 0 < uu) (hph : 0 < ph) :
    rr * ph ^ 2 - ww * ph ^ 3 + uu * ph ^ 4 = ph ^ 2 * (uu * (ph - ww / (2 * uu)) ^ 2 + rr - ww ^ 2 / (4 * uu)) := by
  field_simp
  ring

/-- The sum of (e_α·φ)³ over the four Potts states equals 24·p1·p2·p3. -/
theorem four_state_potts_cubic_sum (p1 p2 p3 : ℝ) :
    (p1 + p2 + p3) ^ 3 + (p1 - p2 - p3) ^ 3 + ((-p1) + p2 - p3) ^ 3 + ((-p1) - p2 + p3) ^ 3 = 24 * p1 * p2 * p3 := by
  ring

/-- The mean of s⁴ over the four sign combinations of the two occupation waves equals (p1² + p2²)² + 4·p1²·p2². -/
theorem two_wave_mean_fourth_power (p1 p2 : ℝ) :
    ((p1 + p2) ^ 4 + (p1 - p2) ^ 4 + ((-p1) + p2) ^ 4 + ((-p1) - p2) ^ 4) / 4 = (p1 ^ 2 + p2 ^ 2) ^ 2 + 4 * p1 ^ 2 * p2 ^ 2 := by
  ring

end OrderParameterPolynomialsForOrderingIn
